import Mathlib

/-!
# Flare and the edge intensity of a dark line

The image of a dark line has its edges where the intensity crosses a fixed threshold T. Flare moves a fraction f of the light into a locally uniform background, so that a flare-free intensity I becomes (1 − f)·I + f·d. Here d is the local clear density, which sets the background level f·d. Intensities are relative to the clear field. Istar = (T − f·d)/(1 − f) is the flare-free intensity at the position of an edge of the image with flare.
-/

open Real

namespace FlareAndTheEdgeIntensityOf

/-- Where the flare-free intensity equals the threshold T, the intensity with flare is T + f·(d − T). -/
theorem flared_intensity_at_original_edge (f d T : ℝ) (hf : 0 < f) (hd : 0 < d) (hT : 0 < T) :
    (1 - f) * T + f * d = T + f * (d - T) := by
  ring

/-- Where the flare-free intensity is Istar, the intensity with flare equals the threshold T. -/
theorem flared_intensity_eq_threshold_at_new_edge (f d T Istar : ℝ) (hf : 0 < f) (hd : 0 < d) (hT : 0 < T) (hne : 1 - f ≠ 0)
    (eIstar : Istar = (T - f * d) / (1 - f)) :
    (1 - f) * Istar + f * d = T := by
  subst eIstar
  field_simp
  ring

/-- The derivative of the required flare-free edge intensity (T − f·d)/(1 − f) with respect to the flare fraction f, taken at f = 0, is −(d − T). -/
theorem deriv_required_intensity_at_zero_flare (d T : ℝ) (hd : 0 < d) (hT : 0 < T) :
    deriv (fun f ↦ (T - f * d) / (1 - f)) 0 = -(d - T) := by
  have hder : HasDerivAt (fun f ↦ (T - f * d) / (1 - f)) _ 0 :=
    (((hasDerivAt_id' _).mul_const d).const_sub T).fun_div ((hasDerivAt_id' _).const_sub 1) (by positivity)
  rw [hder.deriv]
  ring

/-- When the local clear density equals the threshold T, the flare-free intensity required at an edge is T itself, whatever the positive flare fraction f ≠ 1. -/
theorem required_intensity_eq_threshold_at_null_density (f T : ℝ) (hf : 0 < f) (hT : 0 < T) (hne : 1 - f ≠ 0) :
    (T - f * T) / (1 - f) = T := by
  field_simp

end FlareAndTheEdgeIntensityOf
